import Mathlib

/-!
# Carbon incorporation from surface methyl groups in III–V growth

In steady, isothermal growth of a III–V crystal with Ns group III sites per volume, ms methyl groups bind to the surface per incorporated group III atom. Each is lost by independent first-order processes: carbon incorporation at rate a, desorption at rate d, or hydrogenation at rate b·p, where p is the group V hydride's partial pressure; ms, a, d, b are independent of p. With total rate Ks = a+d+b·p, a methyl remains bound after time t with probability exp(−Ks·t). With no other carbon source, the carbon concentration is Cs = ms·Ns·a/Ks; C0s = ms·Ns·a/(a+d) is its low-pressure plateau, and phs = (a+d)/b the pressure that halves it. In AlGaAs, a fraction xs of the methyls arrives on Al, the rest on Ga, with total loss rates KAs and KGs respectively and a common incorporation rate a.
-/

open Real

namespace CarbonIncorporationFromSurfaceMethylGroups

/-- The probability exp(−Ks·t) that a methyl is still bound has a time derivative equal to −Ks times itself. -/
theorem methyl_survival_obeys_first_order_decay (a d b p t Ks : ℝ) (ha : 0 < a) (hd : 0 < d) (hb : 0 < b) (hp : 0 < p) (ht : 0 < t)
    (eKs : Ks = a + d + b * p) :
    deriv (fun t ↦ exp ((-(a + d + b * p)) * t)) t = (-Ks) * exp ((-Ks) * t) := by
  subst eKs
  have hder : HasDerivAt (fun t ↦ exp ((-(a + d + b * p)) * t)) _ t :=
    ((hasDerivAt_id' _).const_mul (-(a + d + b * p))).exp
  rw [hder.deriv]
  ring

/-- The carbon concentration equals the plateau value C0s divided by 1 + p/phs. -/
theorem carbon_concentration_from_plateau_and_half_pressure (a d b p ms Ns C0s Ks Cs phs : ℝ) (ha : 0 < a) (hd : 0 < d) (hb : 0 < b) (hp : 0 < p)
    (hms : 0 < ms) (hNs : 0 < Ns) (eC0s : C0s = ms * Ns * a / (a + d))
    (eKs : Ks = a + d + b * p) (eCs : Cs = ms * Ns * a / Ks) (ephs : phs = (a + d) / b) :
    Cs = C0s / (1 + p / phs) := by
  subst ephs eCs eKs eC0s
  field_simp

/-- The derivative of the reciprocal carbon concentration with respect to the hydride pressure is 1/(C0s·phs) at every positive pressure. -/
theorem reciprocal_carbon_concentration_has_constant_slope (a d b p ms Ns C0s phs : ℝ) (ha : 0 < a) (hd : 0 < d) (hb : 0 < b) (hp : 0 < p)
    (hms : 0 < ms) (hNs : 0 < Ns) (eC0s : C0s = ms * Ns * a / (a + d))
    (ephs : phs = (a + d) / b) :
    deriv (fun p ↦ 1 / (ms * Ns * a / (a + d + b * p))) p = 1 / (C0s * phs) := by
  subst ephs eC0s
  have hder : HasDerivAt (fun p ↦ 1 / (ms * Ns * a / (a + d + b * p))) _ p :=
    (hasDerivAt_const _ 1).fun_div ((hasDerivAt_const _ (ms * Ns * a)).fun_div (((hasDerivAt_id' _).const_mul b).const_add (a + d)) (by positivity)) (by positivity)
  rw [hder.deriv]
  field_simp
  ring

/-- The local exponent of the carbon concentration, −p times the derivative of its logarithm with respect to p, equals p/(p + phs). -/
theorem local_exponent_from_half_pressure (a d b p ms Ns phs : ℝ) (ha : 0 < a) (hd : 0 < d) (hb : 0 < b) (hp : 0 < p)
    (hms : 0 < ms) (hNs : 0 < Ns) (ephs : phs = (a + d) / b) :
    (-p) * deriv (fun p ↦ log (ms * Ns * a / (a + d + b * p))) p = p / (p + phs) := by
  subst ephs
  have hder : HasDerivAt (fun p ↦ log (ms * Ns * a / (a + d + b * p))) _ p :=
    ((hasDerivAt_const _ (ms * Ns * a)).fun_div (((hasDerivAt_id' _).const_mul b).const_add (a + d)) (by positivity)).log (by positivity)
  rw [hder.deriv]
  field_simp
  ring

/-- The local exponent of the carbon concentration equals b·p/Ks, the fraction of methyls removed by hydrogenation. -/
theorem local_exponent_eq_hydrogenated_fraction (a d b p ms Ns Ks : ℝ) (ha : 0 < a) (hd : 0 < d) (hb : 0 < b) (hp : 0 < p) (hms : 0 < ms)
    (hNs : 0 < Ns) (eKs : Ks = a + d + b * p) :
    (-p) * deriv (fun p ↦ log (ms * Ns * a / (a + d + b * p))) p = b * p / Ks := by
  subst eKs
  have hder : HasDerivAt (fun p ↦ log (ms * Ns * a / (a + d + b * p))) _ p :=
    ((hasDerivAt_const _ (ms * Ns * a)).fun_div (((hasDerivAt_id' _).const_mul b).const_add (a + d)) (by positivity)).log (by positivity)
  rw [hder.deriv]
  field_simp
  ring

/-- The carbon concentration equals the local exponent p/(p + phs) times ms·Ns·a/(b·p), a term inversely proportional to the hydride pressure. -/
theorem carbon_concentration_eq_exponent_times_inverse_pressure_law (a d b p ms Ns Ks Cs phs : ℝ) (ha : 0 < a) (hd : 0 < d) (hb : 0 < b) (hp : 0 < p)
    (hms : 0 < ms) (hNs : 0 < Ns) (eKs : Ks = a + d + b * p) (eCs : Cs = ms * Ns * a / Ks)
    (ephs : phs = (a + d) / b) :
    Cs = p / (p + phs) * ms * Ns * a / (b * p) := by
  subst ephs eCs eKs
  field_simp
  ring

/-- With both rates of methyl hopping between Ga and Al set to zero, the two-level expression for the carbon concentration in AlGaAs equals the sum of the one-level concentrations ms·Ns·a/KGs and ms·Ns·a/KAs, weighted by 1 − xs and xs. -/
theorem alloy_carbon_without_hopping_eq_weighted_sum (a ms Ns KGs KAs xs : ℝ) (ha : 0 < a) (hms : 0 < ms) (hNs : 0 < Ns) (hKGs : 0 < KGs)
    (hKAs : 0 < KAs) (hxs : 0 < xs) (hne : KGs * KAs + 0 * KGs + 0 * KAs ≠ 0) :
    ms * Ns * a * ((1 - xs) * KAs + xs * KGs + 0 + 0) / (KGs * KAs + 0 * KGs + 0 * KAs) = ms * Ns * a * ((1 - xs) / KGs + xs / KAs) := by
  field_simp
  ring

end CarbonIncorporationFromSurfaceMethylGroups
